import Mathlib

/-!
# Source junction of a DMOS body with drain doping included: two first-order coefficients

Phosphorus (source) and boron (body) diffuse independently from thin surface sheets into a DMOS transistor's drain layer of uniform donor concentration N_C. The net acceptor concentration at depth x is

N_B0·exp(−x²/(4T_B)) − N_E·exp(−x²/(4T_E)) − N_C,

with surface concentrations N_B0 < N_E and diffusion budgets (∫D dt) T_B > T_E for boron (B) and phosphorus (E). Write rr = T_B/T_E and Ls = ln(N_E/N_B0). The Gaussians cross at depth x_e, where x_e² = 4T_B·Ls/(rr−1), with common value N*. Let ε = N_C/N*.

In the first theorem, w = (x²−x_e²)/(4T_B), and the junctions satisfy exp(−w) − exp(−rr·w) = ε.

In the second, w is ε, and the source junction depth x_je is taken to first order: x_je² ≈ x_e²(1+w/Ls). Inferring the phosphorus budget from x_je while neglecting N_C gives the apparent value T_app = T_B/(1+4T_B·Ls/x_je²).
-/

open Real

namespace SourceJunctionOfADmosBody

/-- The boron concentration minus the phosphorus concentration in units of N*, exp(−w) − exp(−rr·w), has derivative rr − 1 with respect to w at the crossing point w = 0. -/
theorem boron_minus_phosphorus_slope_at_crossing (rr : ℝ) (hrr : 0 < rr) :
    deriv (fun w ↦ exp (-w) - exp ((-rr) * w)) 0 = rr - 1 := by
  have hder : HasDerivAt (fun w ↦ exp (-w) - exp ((-rr) * w)) _ 0 :=
    (hasDerivAt_id' _).fun_neg.exp.fun_sub ((hasDerivAt_id' _).const_mul (-rr)).exp
  rw [hder.deriv]
  simp
  ring

/-- With the first-order source junction depth inserted, the ratio of apparent to true phosphorus budget is T_app/T_E = rr/(1 + (rr − 1)/(1 + w/Ls)). Its derivative with respect to the scaled drain doping w = ε at w = 0 is (rr − 1)/(rr·Ls). -/
theorem apparent_phosphorus_budget_first_order_coefficient (Ls rr : ℝ) (hLs : 0 < Ls) (hrr : 0 < rr) (hne : 1 + (rr - 1) / (1 + 0 / Ls) ≠ 0)
    (hne1 : 1 + 0 / Ls ≠ 0) :
    deriv (fun w ↦ rr / (1 + (rr - 1) / (1 + w / Ls))) 0 = (rr - 1) / (rr * Ls) := by
  have hder : HasDerivAt (fun w ↦ rr / (1 + (rr - 1) / (1 + w / Ls))) _ 0 :=
    (hasDerivAt_const _ rr).fun_div (((hasDerivAt_const _ (rr - 1)).fun_div (((hasDerivAt_id' _).div_const Ls).const_add 1) (by positivity)).const_add 1) (by positivity)
  rw [hder.deriv]
  grind

end SourceJunctionOfADmosBody
